import Mathlib

/-!
# Ambipolar flux and the temperature dependence of the ionisation balance in a slab plasma

A steady, quasi-neutral plasma of electrons and singly charged ions fills a slab symmetric about its midplane. Both species move by drift and diffusion, with uniform mobilities bi (ions) and be (electrons), uniform temperatures and diffusion coefficients from the Einstein relation. Their fluxes are equal, which fixes the electric field as −(be·Ts − bi·Th)/(bi + be)·g/n. Here n is the common density and g its derivative with respect to position across the slab, taken where it is positive.

Th is the ion temperature; the electron temperature is Ts in the flux theorems and x in the last one. Eb is the activation energy of ionisation. Temperatures and Eb are energies divided by the elementary charge.

In the last theorem, the ionisation frequency is proportional to exp(−Eb/x) and, for be much larger than bi, the ambipolar diffusion coefficient to Th + x.
-/

open Real

namespace AmbipolarFluxAndTheTemperatureDependence

/-- In the ambipolar field, the drift and diffusion of the ions add up to the flux −bi·be·(Ts + Th)/(bi + be)·g. -/
theorem ion_flux_in_ambipolar_field (bi be Ts Th g n : ℝ) (hbi : 0 < bi) (hbe : 0 < be) (hTs : 0 < Ts) (hTh : 0 < Th)
    (hg : 0 < g) (hn : 0 < n) :
    bi * n * ((-(be * Ts - bi * Th)) / (bi + be) * g / n) - bi * Th * g = (-bi) * be * (Ts + Th) / (bi + be) * g := by
  field_simp
  ring

/-- In the ambipolar field, the drift and diffusion of the electrons add up to the flux −bi·be·(Ts + Th)/(bi + be)·g. -/
theorem electron_flux_in_ambipolar_field (bi be Ts Th g n : ℝ) (hbi : 0 < bi) (hbe : 0 < be) (hTs : 0 < Ts) (hTh : 0 < Th)
    (hg : 0 < g) (hn : 0 < n) :
    (-be) * n * ((-(be * Ts - bi * Th)) / (bi + be) * g / n) - be * Ts * g = (-bi) * be * (Ts + Th) / (bi + be) * g := by
  field_simp
  ring

/-- The logarithm of exp(−Eb/x)/(Th + x), the temperature-dependent part of the ratio of ionisation frequency to ambipolar diffusion coefficient, has the derivative Eb/x² − 1/(Th + x) with respect to the electron temperature x. -/
theorem deriv_log_ionisation_to_diffusion_ratio (x Th Eb : ℝ) (hx : 0 < x) (hTh : 0 < Th) (hEb : 0 < Eb) :
    deriv (fun x ↦ (-Eb) / x - log (Th + x)) x = Eb / x ^ 2 - 1 / (Th + x) := by
  have hder : HasDerivAt (fun x ↦ (-Eb) / x - log (Th + x)) _ x :=
    ((hasDerivAt_const _ (-Eb)).fun_div (hasDerivAt_id' _) (by positivity)).fun_sub (((hasDerivAt_id' _).const_add Th).log (by positivity))
  rw [hder.deriv]
  ring

end AmbipolarFluxAndTheTemperatureDependence
